import Mathlib

/-!
# Grain-boundary barrier in an n-type (Ba,Sr)TiO₃ ceramic

A plane grain boundary in n-type (Ba,Sr)TiO₃ holds a fixed density Ns of trapped electrons per area and depletes the grains on both sides, where the donor density is Nd. Above the Curie temperature, the permittivity is ε₀C/(t − t0), with vacuum permittivity ε₀, Curie constant C, temperature t and Curie–Weiss temperature t0. At zero bias, the barrier energy divided by kt is then a(1 − t0/t), where a = e²Ns²/(8ε₀C Nd k), e is the elementary charge and k the Boltzmann constant.

At a given temperature, p is the zero-bias barrier height in volts, and v is the voltage across the two depletion layers of the boundary, with v < 4p. Electrons flow from left to right. The barrier height is p(1 − v/(4p))² as seen from the left grain and p(1 + v/(4p))² as seen from the right grain.
-/

open Real

namespace GrainBoundaryBarrierInAnN

/-- The derivative of the zero-bias barrier exponent a(1 − t0/t) with respect to the temperature t is a·t0/t². -/
theorem deriv_barrier_exponent_wrt_temperature (a t t0 : ℝ) (ha : 0 < a) (ht : 0 < t) (ht0 : 0 < t0) :
    deriv (fun t ↦ a * (1 - t0 / t)) t = a * t0 / t ^ 2 := by
  have hder : HasDerivAt (fun t ↦ a * (1 - t0 / t)) _ t :=
    (((hasDerivAt_const _ t0).fun_div (hasDerivAt_id' _) (by positivity)).const_sub 1).const_mul a
  rw [hder.deriv]
  ring

/-- The barrier height seen from the right grain minus the one seen from the left grain equals the voltage v across the boundary. -/
theorem right_barrier_sub_left_barrier_eq_voltage (p v : ℝ) (hp : 0 < p) (hv : 0 < v) :
    p * (1 + v / (4 * p)) ^ 2 - p * (1 - v / (4 * p)) ^ 2 = v := by
  field_simp
  ring

/-- The barrier height seen from the left grain equals the zero-bias height p minus half the voltage plus v²/(16p). -/
theorem left_barrier_expansion_in_voltage (p v : ℝ) (hp : 0 < p) (hv : 0 < v) :
    p * (1 - v / (4 * p)) ^ 2 = p - v / 2 + v ^ 2 / (16 * p) := by
  field_simp
  ring

end GrainBoundaryBarrierInAnN
